import Mathlib

/-!
# Electron gas fed by a band of surface donors: finite donor density and propagated errors

Surface donors on AlGaN (thickness d, permittivity ε) feed an electron gas at the AlGaN/GaN interface. Their band starts at depth es below the surface conduction-band edge, with density Ds per area and energy; those above the Fermi level are empty. Neutrality gives the electron sheet density n = Ds(B − es), B being the surface barrier. Gauss's law, neglecting the channel Fermi energy, gives B = cs + ks(ss − n), where cs is the conduction-band offset, ks = q²d/ε, q the elementary charge, and ss the interface polarisation charge per area divided by q. The solution for n is nform.

Two wafers sharing Ds, es and ss have electron density readings p1, p2 and barrier readings q1, q2, with independent standard errors vn (densities) and vb (barriers), propagated to first order. Dx is the inferred donor density, and wx2 = vb² + vn²/Dx².
-/

open Real

namespace ElectronGasFedByABand

/-- The sheet density nform = (ks·ss − (es − cs))/(ks + 1/Ds) equals (ks·ss − (es − cs))/ks, its value for a barrier pinned at es, divided by 1 + 1/(ks·Ds). -/
theorem sheet_density_eq_pinned_value_over_donor_factor (Ds ks es cs ss nform : ℝ) (hDs : 0 < Ds) (hks : 0 < ks) (hes : 0 < es) (hcs : 0 < cs)
    (hss : 0 < ss) (enform : nform = (ks * ss - (es - cs)) / (ks + 1 / Ds)) :
    nform = (ks * ss - (es - cs)) / ks / (1 + 1 / (ks * Ds)) := by
  subst enform
  field_simp

/-- For the donor density Dx = (p2 − p1)/(q2 − q1) inferred from two wafers, the first-order variance, summed over the four readings as squared partial derivative times squared standard error, equals 2·Dx²·wx2/(q2 − q1)². -/
theorem first_order_variance_of_inferred_donor_density (p1 p2 q1 q2 vn vb Dx wx2 : ℝ) (hp1 : 0 < p1) (hp2 : 0 < p2) (hq1 : 0 < q1)
    (hq2 : 0 < q2) (hvn : 0 < vn) (hvb : 0 < vb) (hne : q2 - q1 ≠ 0) (hne1 : Dx ^ 2 ≠ 0)
    (hne2 : (q2 - q1) ^ 2 ≠ 0) (eDx : Dx = (p2 - p1) / (q2 - q1))
    (ewx2 : wx2 = vb ^ 2 + vn ^ 2 / Dx ^ 2) :
    ((deriv (fun p1 ↦ (p2 - p1) / (q2 - q1)) p1) ^ 2 + (deriv (fun p2 ↦ (p2 - p1) / (q2 - q1)) p2) ^ 2) * vn ^ 2 + ((deriv (fun q1 ↦ (p2 - p1) / (q2 - q1)) q1) ^ 2 + (deriv (fun q2 ↦ (p2 - p1) / (q2 - q1)) q2) ^ 2) * vb ^ 2 = Dx ^ 2 * 2 * wx2 / (q2 - q1) ^ 2 := by
  subst ewx2 eDx
  have hder1 : HasDerivAt (fun p1 ↦ (p2 - p1) / (q2 - q1)) _ p1 :=
    ((hasDerivAt_id' _).const_sub p2).div_const (q2 - q1)
  have hder2 : HasDerivAt (fun p2 ↦ (p2 - p1) / (q2 - q1)) _ p2 :=
    ((hasDerivAt_id' _).sub_const p1).div_const (q2 - q1)
  have hder3 : HasDerivAt (fun q1 ↦ (p2 - p1) / (q2 - q1)) _ q1 :=
    (hasDerivAt_const _ (p2 - p1)).fun_div ((hasDerivAt_id' _).const_sub q2) hne
  have hder4 : HasDerivAt (fun q2 ↦ (p2 - p1) / (q2 - q1)) _ q2 :=
    (hasDerivAt_const _ (p2 - p1)).fun_div ((hasDerivAt_id' _).sub_const q1) hne
  rw [hder1.deriv, hder2.deriv, hder3.deriv, hder4.deriv]
  grind

/-- For the polarisation charge per area divided by q, inferred from one wafer's readings as p1 + (q1 − cs)/ks with ks and cs taken as exact, the first-order variance equals vn² + (vb/ks)². -/
theorem first_order_variance_of_inferred_polarisation_charge (ks cs p1 q1 vn vb : ℝ) (hks : 0 < ks) (hcs : 0 < cs) (hp1 : 0 < p1) (hq1 : 0 < q1)
    (hvn : 0 < vn) (hvb : 0 < vb) :
    (deriv (fun p1 ↦ p1 + (q1 - cs) / ks) p1) ^ 2 * vn ^ 2 + (deriv (fun q1 ↦ p1 + (q1 - cs) / ks) q1) ^ 2 * vb ^ 2 = vn ^ 2 + (vb / ks) ^ 2 := by
  have hder1 : HasDerivAt (fun p1 ↦ p1 + (q1 - cs) / ks) _ p1 :=
    (hasDerivAt_id' _).add_const ((q1 - cs) / ks)
  have hder2 : HasDerivAt (fun q1 ↦ p1 + (q1 - cs) / ks) _ q1 :=
    (((hasDerivAt_id' _).sub_const cs).div_const ks).const_add p1
  rw [hder1.deriv, hder2.deriv]
  ring

end ElectronGasFedByABand
